import Mathlib

/-!
# Gibbs energies of a pure element's solid and liquid extended across the melting point

A pure element has one solid and one liquid phase, in equilibrium at the melting temperature Tm and fixed pressure. T is the temperature, L > 0 the molar enthalpy of melting at Tm, and D the molar heat capacity of the solid minus that of the liquid at Tm.

Each phase is extended beyond its stable range by a prescription. Above Tm, the heat capacity of the solid is that of the liquid plus D·(T/Tm)⁻¹⁰. Below Tm, the heat capacity of the liquid is that of the solid minus D·(T/Tm)⁶. The enthalpy and entropy of each phase are continuous in temperature at Tm. The theorems concern the resulting formulas for the molar Gibbs energy differences, solid minus liquid above Tm and liquid minus solid below Tm, and the heat-capacity term of the extended solid.
-/

open Real

namespace GibbsEnergiesOfAPureElement

/-- The formula for the Gibbs energy of the extended solid minus that of the liquid gives zero at the melting temperature. -/
theorem solid_minus_liquid_gibbs_energy_zero_at_melting_point (Tm L D : ℝ) (hTm : 0 < Tm) (hL : 0 < L) :
    (-L) + D * Tm / 9 + (L / Tm - D / 10) * Tm - D * Tm ^ 10 / (90 * Tm ^ 9) = 0 := by
  field_simp
  ring

/-- At the melting temperature, the temperature derivative of the Gibbs energy difference, extended solid minus liquid, is L/Tm. -/
theorem solid_minus_liquid_gibbs_energy_slope_at_melting_point (Tm L D : ℝ) (hTm : 0 < Tm) (hL : 0 < L) :
    deriv (fun T ↦ (-L) + D * Tm / 9 + (L / Tm - D / 10) * T - D * Tm ^ 10 / (90 * T ^ 9)) Tm = L / Tm := by
  have hder : HasDerivAt (fun T ↦ (-L) + D * Tm / 9 + (L / Tm - D / 10) * T - D * Tm ^ 10 / (90 * T ^ 9)) _ Tm :=
    (((hasDerivAt_id' _).const_mul (L / Tm - D / 10)).const_add ((-L) + D * Tm / 9)).fun_sub ((hasDerivAt_const _ (D * Tm ^ 10)).fun_div (((hasDerivAt_id' _).fun_pow 9).const_mul 90) (by positivity))
  rw [hder.deriv]
  field_simp
  ring

/-- The formula for the Gibbs energy of the extended liquid minus that of the solid gives zero at the melting temperature. -/
theorem liquid_minus_solid_gibbs_energy_zero_at_melting_point (Tm L D : ℝ) (hTm : 0 < Tm) (hL : 0 < L) :
    L + D * Tm / 7 - (L / Tm + D / 6) * Tm + D * Tm ^ 7 / (42 * Tm ^ 6) = 0 := by
  field_simp
  ring

/-- At the melting temperature, the temperature derivative of the Gibbs energy difference, extended liquid minus solid, is −L/Tm. -/
theorem liquid_minus_solid_gibbs_energy_slope_at_melting_point (Tm L D : ℝ) (hTm : 0 < Tm) (hL : 0 < L) :
    deriv (fun T ↦ L + D * Tm / 7 - (L / Tm + D / 6) * T + D * T ^ 7 / (42 * Tm ^ 6)) Tm = (-L) / Tm := by
  have hder : HasDerivAt (fun T ↦ L + D * Tm / 7 - (L / Tm + D / 6) * T + D * T ^ 7 / (42 * Tm ^ 6)) _ Tm :=
    (((hasDerivAt_id' _).const_mul (L / Tm + D / 6)).const_sub (L + D * Tm / 7)).fun_add ((((hasDerivAt_id' _).fun_pow 7).const_mul D).div_const (42 * Tm ^ 6))
  rw [hder.deriv]
  field_simp
  ring

/-- The formula for the Gibbs energy of the extended solid minus that of the liquid has the temperature derivative L/Tm − (D/10)·(1 − (Tm/T)¹⁰). -/
theorem solid_minus_liquid_gibbs_energy_slope (T Tm L D : ℝ) (hT : 0 < T) (hTm : 0 < Tm) (hL : 0 < L) :
    deriv (fun T ↦ (-L) + D * Tm / 9 + (L / Tm - D / 10) * T - D * Tm ^ 10 / (90 * T ^ 9)) T = L / Tm - D / 10 * (1 - (Tm / T) ^ 10) := by
  have hder : HasDerivAt (fun T ↦ (-L) + D * Tm / 9 + (L / Tm - D / 10) * T - D * Tm ^ 10 / (90 * T ^ 9)) _ T :=
    (((hasDerivAt_id' _).const_mul (L / Tm - D / 10)).const_add ((-L) + D * Tm / 9)).fun_sub ((hasDerivAt_const _ (D * Tm ^ 10)).fun_div (((hasDerivAt_id' _).fun_pow 9).const_mul 90) (by positivity))
  rw [hder.deriv]
  field_simp
  ring

/-- The formula for the Gibbs energy of the extended liquid minus that of the solid has the temperature derivative −L/Tm − (D/6)·(1 − (T/Tm)⁶). -/
theorem liquid_minus_solid_gibbs_energy_slope (T Tm L D : ℝ) (hT : 0 < T) (hTm : 0 < Tm) (hL : 0 < L) :
    deriv (fun T ↦ L + D * Tm / 7 - (L / Tm + D / 6) * T + D * T ^ 7 / (42 * Tm ^ 6)) T = (-L) / Tm - D / 6 * (1 - (T / Tm) ^ 6) := by
  have hder : HasDerivAt (fun T ↦ L + D * Tm / 7 - (L / Tm + D / 6) * T + D * T ^ 7 / (42 * Tm ^ 6)) _ T :=
    (((hasDerivAt_id' _).const_mul (L / Tm + D / 6)).const_sub (L + D * Tm / 7)).fun_add ((((hasDerivAt_id' _).fun_pow 7).const_mul D).div_const (42 * Tm ^ 6))
  rw [hder.deriv]
  ring

/-- The term D·(T/Tm)⁻¹⁰, by which the heat capacity of the extended solid exceeds that of the liquid, has the temperature derivative −10·D/Tm at the melting temperature. -/
theorem solid_heat_capacity_term_slope_at_melting_point (Tm D : ℝ) (hTm : 0 < Tm) :
    deriv (fun T ↦ D * (1 / (T / Tm) ^ 10)) Tm = (-10) * D / Tm := by
  have hder : HasDerivAt (fun T ↦ D * (1 / (T / Tm) ^ 10)) _ Tm :=
    ((hasDerivAt_const _ 1).fun_div (((hasDerivAt_id' _).div_const Tm).fun_pow 10) (by positivity)).const_mul D
  rw [hder.deriv]
  field_simp
  ring

end GibbsEnergiesOfAPureElement
